import Mathlib

/-!
# Peierls dimerisation in the Su–Schrieffer–Heeger chain at weak and strong coupling

Consider an infinite half-filled Su–Schrieffer–Heeger carbon chain with non-interacting electrons, zero temperature and static classical nuclei. Stretching a bond by δ gives hopping t − al·δ and spring energy k·δ²/2, with t, al, k positive. Site n is displaced by (−1)ⁿu. The reduced displacement is z = 2·al·u/t, the coupling λ = 2·al²/(π·t·k).

The energy per site is (4t/π)[−E(1−z²) + z²/(4λ)], where E is the complete elliptic integral of the second kind. Equilibrium requires G = 1/(2λ), where z·G = d[E(1−z²)]/dz. The dimerisation energy, gained per site over the uniform chain, is then W = (4t/π)[E(1−z²) − 1 − z²G/2].

These approximations are taken as given. For small z, with L = ln(4/z): E(1−z²) ≈ 1 + (z²/2)(L−1/2) + (3z⁴/16)(L−13/12) and G ≈ L − 1 + z²(3L/4−1). At equilibrium, weak coupling gives z ≈ 4·exp(−1−1/(2λ)); strong coupling gives z ≈ 2λ and W ≈ 4tλ/π.
-/

open Real

namespace PeierlsDimerisationInTheSuSchrieffer

/-- The spring energy per site, 2·k·u², equals (4t/π)·z²/(4λ) in terms of the reduced displacement z and the coupling λ. -/
theorem spring_energy_in_reduced_variables (t al k u : ℝ) (ht : 0 < t) (hal : 0 < al) (hk : 0 < k) (hu : 0 < u) :
    2 * k * u ^ 2 = 4 * t / π * (2 * al * u / t) ^ 2 / (4 * (2 * al ^ 2 / (π * t * k))) := by
  field_simp

/-- With E and G replaced by their truncated small-z expansions, the scaled dimerisation energy πW/t = 4[E(1−z²) − 1 − z²G/2] equals z²[1 − z²((3/4)·ln(4/z) − 19/16)]. -/
theorem dimerisation_energy_from_small_z_expansions (z : ℝ) (hz : 0 < z) :
    4 * (z ^ 2 / 2 * (log (4 / z) - 1 / 2) + 3 * z ^ 4 / 16 * (log (4 / z) - 13 / 12) - z ^ 2 / 2 * (log (4 / z) - 1 + z ^ 2 * (3 * log (4 / z) / 4 - 1))) = z ^ 2 * (1 - z ^ 2 * (3 * log (4 / z) / 4 - 19 / 16)) := by
  ring

/-- The quantity X = 1 + 1/(2λ) in the weak-coupling reduced displacement 4·exp(−X) equals 1 + π·t·k/(4·al²). -/
theorem weak_coupling_exponent_in_model_parameters (t al k : ℝ) (ht : 0 < t) (hal : 0 < al) (hk : 0 < k) :
    1 + 1 / (2 * (2 * al ^ 2 / (π * t * k))) = 1 + π * t * k / (4 * al ^ 2) := by
  field_simp
  ring

/-- At the leading strong-coupling value z = 2λ, the site displacement z·t/(2·al) equals 2·al/(π·k), independent of the hopping t. -/
theorem strong_coupling_displacement_in_model_parameters (t al k : ℝ) (ht : 0 < t) (hal : 0 < al) (hk : 0 < k) :
    2 * (2 * al ^ 2 / (π * t * k)) * t / (2 * al) = 2 * al / (π * k) := by
  field_simp

/-- The leading strong-coupling term 4tλ/π of the dimerisation energy per site equals 8·al²/(π²·k), independent of the hopping t. -/
theorem strong_coupling_dimerisation_energy_in_model_parameters (t al k : ℝ) (ht : 0 < t) (hal : 0 < al) (hk : 0 < k) :
    4 * t / π * (2 * al ^ 2 / (π * t * k)) = 8 * al ^ 2 / (π ^ 2 * k) := by
  field_simp
  ring

end PeierlsDimerisationInTheSuSchrieffer
